import Mathlib

/-!
# Algebraic steps toward the threshold for transverse zero sound in a Fermi liquid

Transverse zero sound in a neutral, isotropic Fermi liquid at zero temperature follows from Landau's linearized collisionless kinetic equation, with spin-symmetric Landau parameters F₀, F₁, F₂. The symbol f2 is F₂, taken positive in the theorems; write B = 1 + f2/5 and Λ = f2/B.

Let s be the phase velocity divided by the Fermi velocity and u the cosine of the angle between momentum and wave vector. Define ⟨h⟩ = (1/4)∫(1 − u²)h(u)du over [−1, 1]. The symbol n labels the moment ⟨u²ⁿ⟩ and is treated as real.

With J = ⟨u/(s − u)⟩, the dispersion relation is F₁ = 1/J − 3Λs², or F₁ = H + 15s²/B, where H = 1/J − 15s². At s = 1, H = −9, which gives the threshold for F₁. The theorems prove only algebraic steps of this derivation.
-/

open Real

namespace AlgebraicStepsTowardTheThresholdFor

/-- When 2n + 1 and 2n + 3 are nonzero, the expression (1/2)[1/(2n + 1) − 1/(2n + 3)], which results from integrating the angular moment ⟨u²ⁿ⟩, equals 1/[(2n + 1)(2n + 3)]. -/
theorem even_moment_fractions_combine (n : ℝ) (hne : 2 * n + 1 ≠ 0) (hne1 : 2 * n + 3 ≠ 0)
    (hne2 : (2 * n + 1) * (2 * n + 3) ≠ 0) :
    (1 / (2 * n + 1) - 1 / (2 * n + 3)) / 2 = 1 / ((2 * n + 1) * (2 * n + 3)) := by
  field_simp
  ring

/-- For F₂ > 0, 1 − Λ/5 equals 1/B, the reciprocal of the shear-stress factor B = 1 + F₂/5. -/
theorem one_sub_lambda_div_five_eq_inv_stress_factor (f2 : ℝ) (hf2 : 0 < f2) :
    1 - f2 / (1 + f2 / 5) / 5 = 1 / (1 + f2 / 5) := by
  field_simp
  ring

/-- For F₂ > 0, the coefficient 15 − 3Λ of s² in the dispersion relation F₁ = H + (15 − 3Λ)s² equals 15/B. -/
theorem dispersion_coefficient_eq_fifteen_div_stress_factor (f2 : ℝ) (hf2 : 0 < f2) :
    15 - 3 * f2 / (1 + f2 / 5) = 15 / (1 + f2 / 5) := by
  field_simp
  ring

/-- For F₂ > 0, the two expressions for the threshold value of F₁ agree: 15/(1 + F₂/5) − 9 = 6 − 3F₂/(1 + F₂/5). -/
theorem threshold_expressions_agree (f2 : ℝ) (hf2 : 0 < f2) :
    15 / (1 + f2 / 5) - 9 = 6 - 3 * f2 / (1 + f2 / 5) := by
  field_simp
  ring

end AlgebraicStepsTowardTheThresholdFor
